import Mathlib

/-!
# Effective segregation coefficient of a capillary-fed ribbon

A ribbon is pulled steadily from melt fed by a well-mixed reservoir through a capillary. A dilute solute moves one-dimensionally by flow (speed v) and diffusion (constant coefficient D), without sources, with local equilibrium at the growth interface.

ks is the equilibrium segregation coefficient. The Péclet coordinate p = ∫(v/D)dx runs from 0 at the inlet to the total Péclet number P at the interface. Dels = ks + (1−ks)exp(−P). The effective segregation coefficient kes = ks/Dels is the steady ratio of ribbon to reservoir solute mass fraction. The profile ws = (ks + (1−ks)exp(−(P−p)))/Dels is the liquid's steady solute mass fraction relative to the reservoir's. ws − dws/dp is the solute flow divided by mass flow and reservoir mass fraction.

In the last theorem, Pa, ta, sg are positive parameters; mua, za, ja abbreviate expressions in them.
-/

open Real

namespace EffectiveSegregationCoefficientOfACapillary

/-- The denominator Dels of the effective segregation coefficient can be written as ks(1 − exp(−P)) + exp(−P). -/
theorem segregation_denominator_second_form (P ks Dels : ℝ) (hP : 0 < P) (hks : 0 < ks) (eDels : Dels = ks + (1 - ks) * exp (-P)) :
    Dels = ks * (1 - exp (-P)) + exp (-P) := by
  subst eDels
  ring

/-- The effective segregation coefficient satisfies 1 − kes = (1 − ks)exp(−P)/Dels. -/
theorem one_sub_effective_coefficient (P ks Dels kes : ℝ) (hP : 0 < P) (hks : 0 < ks) (hne : Dels ≠ 0)
    (eDels : Dels = ks + (1 - ks) * exp (-P)) (ekes : kes = ks / Dels) :
    1 - kes = (1 - ks) * exp (-P) / Dels := by
  subst ekes eDels
  field_simp
  ring

/-- For the steady profile, the normalized solute flow ws − dws/dp, convective plus diffusive, equals kes independently of p. -/
theorem steady_solute_flow_eq_effective_coefficient (p P ks Dels kes ws : ℝ) (hp : 0 < p) (hP : 0 < P) (hks : 0 < ks) (hne : Dels ≠ 0)
    (hne1 : ks + (1 - ks) * exp (-P) ≠ 0) (eDels : Dels = ks + (1 - ks) * exp (-P))
    (ekes : kes = ks / Dels) (ews : ws = (ks + (1 - ks) * exp (-(P - p))) / Dels) :
    ws - deriv (fun p ↦ (ks + (1 - ks) * exp (-(P - p))) / (ks + (1 - ks) * exp (-P))) p = kes := by
  subst ews ekes eDels
  have hder : HasDerivAt (fun p ↦ (ks + (1 - ks) * exp (-(P - p))) / (ks + (1 - ks) * exp (-P))) _ p :=
    ((((hasDerivAt_id' _).const_sub P).fun_neg.exp.const_mul (1 - ks)).const_add ks).div_const (ks + (1 - ks) * exp (-P))
  rw [hder.deriv]
  ring

/-- At the inlet, p = 0, the steady profile equals 1: the liquid has the composition of the reservoir. -/
theorem steady_profile_eq_one_at_inlet (P ks : ℝ) (hP : 0 < P) (hks : 0 < ks) (hne : ks + (1 - ks) * exp (-P) ≠ 0) :
    (ks + (1 - ks) * exp (-(P - 0))) / (ks + (1 - ks) * exp (-P)) = 1 := by
  field_simp
  ring

/-- At the interface, p = P, the steady profile multiplied by the equilibrium coefficient ks equals the effective coefficient kes. -/
theorem steady_profile_interface_equilibrium (P ks Dels kes : ℝ) (hP : 0 < P) (hks : 0 < ks) (hne : Dels ≠ 0)
    (hne1 : ks + (1 - ks) * exp (-P) ≠ 0) (eDels : Dels = ks + (1 - ks) * exp (-P))
    (ekes : kes = ks / Dels) :
    ks * ((ks + (1 - ks) * exp (-(P - P))) / (ks + (1 - ks) * exp (-P))) = kes := by
  subst ekes eDels
  simp
  ring

/-- At the interface, p = P, the slope of the steady profile with respect to p equals (1 − ks) times its value there. -/
theorem steady_profile_interface_solute_balance (P ks : ℝ) (hP : 0 < P) (hks : 0 < ks) (hne : ks + (1 - ks) * exp (-P) ≠ 0) :
    deriv (fun p ↦ (ks + (1 - ks) * exp (-(P - p))) / (ks + (1 - ks) * exp (-P))) P = (1 - ks) * ((ks + (1 - ks) * exp (-(P - P))) / (ks + (1 - ks) * exp (-P))) := by
  have hder : HasDerivAt (fun p ↦ (ks + (1 - ks) * exp (-(P - p))) / (ks + (1 - ks) * exp (-P))) _ P :=
    ((((hasDerivAt_id' _).const_sub P).fun_neg.exp.const_mul (1 - ks)).const_add ks).div_const (ks + (1 - ks) * exp (-P))
  rw [hder.deriv]
  simp
  ring

/-- The derivative of the effective segregation coefficient with respect to the total Péclet number P is kes(1 − kes). -/
theorem effective_coefficient_logistic_in_peclet_number (P ks Dels kes : ℝ) (hP : 0 < P) (hks : 0 < ks) (hne : Dels ≠ 0)
    (hne1 : ks + (1 - ks) * exp (-P) ≠ 0) (eDels : Dels = ks + (1 - ks) * exp (-P))
    (ekes : kes = ks / Dels) :
    deriv (fun P ↦ ks / (ks + (1 - ks) * exp (-P))) P = kes * (1 - kes) := by
  subst ekes eDels
  have hder : HasDerivAt (fun P ↦ ks / (ks + (1 - ks) * exp (-P))) _ P :=
    (hasDerivAt_const _ ks).fun_div (((hasDerivAt_id' _).fun_neg.exp.const_mul (1 - ks)).const_add ks) hne1
  rw [hder.deriv]
  field_simp
  ring

/-- At P = 0 the effective segregation coefficient equals the equilibrium coefficient ks. -/
theorem effective_coefficient_at_zero_peclet_number (ks : ℝ) (hks : 0 < ks) (hne : ks + (1 - ks) * exp (-0) ≠ 0) :
    ks / (ks + (1 - ks) * exp (-0)) = ks := by
  norm_num

/-- With mua = √(1/4 + sg·ta), the expressions za = −exp(Pa/2)·sinh(mua·Pa)/mua and ja = exp(Pa/2)·(cosh(mua·Pa) − sinh(mua·Pa)/(2·mua)) satisfy dza/dPa = za − ja. This has the form of the relation between a profile za and its solute flow ja, with Pa in place of p. -/
theorem hyperbolic_pair_satisfies_flow_relation (Pa ta sg mua ja za : ℝ) (hPa : 0 < Pa) (hta : 0 < ta) (hsg : 0 < sg)
    (emua : mua = √(1 / 4 + sg * ta))
    (eja : ja = exp (Pa / 2) * (cosh (mua * Pa) - sinh (mua * Pa) / (2 * mua)))
    (eza : za = (-exp (Pa / 2)) * sinh (mua * Pa) / mua) :
    deriv (fun Pa ↦ (-exp (Pa / 2)) * sinh (√(1 / 4 + sg * ta) * Pa) / √(1 / 4 + sg * ta)) Pa = za - ja := by
  subst eza eja emua
  have hder : HasDerivAt (fun Pa ↦ (-exp (Pa / 2)) * sinh (√(1 / 4 + sg * ta) * Pa) / √(1 / 4 + sg * ta)) _ Pa :=
    (((hasDerivAt_id' _).div_const 2).exp.fun_neg.fun_mul ((hasDerivAt_id' _).const_mul (√(1 / 4 + sg * ta))).sinh).div_const (√(1 / 4 + sg * ta))
  rw [hder.deriv]
  field_simp
  ring

end EffectiveSegregationCoefficientOfACapillary
